import Mathlib

/-!
# Platelet orientation in stressed (001) silicon: elastic energy, free energy and nucleation barrier

Hydrogen-filled platelets nucleate in a linearly elastic (001) silicon layer with a free surface, isotropic swelling e0 and zero total in-plane strain. c11, c12, c44 are cubic elastic constants; exx, eyy, ezz, exy elastic strain tensor components (z: surface normal); Ac = c11−c12²/c11; Bc = c12−c12²/c11; Mc is the biaxial modulus. w2 is the energy density at the free-surface value ezsol of ezz. wphi is w2 at the mean strains from swelling and platelets with opening-volume fraction fi and in-plane unit-normal components nx, ny.

Nn dilute nuclei of one orientation, each costing free energy Gi, have Ns available sites; th = kT.

A disc of radius r and mean opening bb has model cost 2πr·pp·bb·aa − πr²·bb·(pp−qq), with pp the free-energy gain per opening volume, qq the compression normal to it, aa the zero-stress critical radius. For qq < pp, rstar is the critical radius and Gstar the barrier.
-/

open Real

namespace PlateletOrientationInStressedSiliconElastic

/-- The derivative of the cubic elastic energy density with respect to ezz, which is the stress along the surface normal, vanishes at ezsol = −c12(exx + eyy)/c11. -/
theorem normal_stress_vanishes_at_ezsol (exx eyy exy c11 c12 c44 ezsol : ℝ) (hc11 : 0 < c11) (hc12 : 0 < c12) (hc44 : 0 < c44)
    (eezsol : ezsol = (-c12) * (exx + eyy) / c11) :
    1 + deriv (fun ezz ↦ c11 * (exx ^ 2 + eyy ^ 2 + ezz ^ 2) / 2 + c12 * (exx * eyy + eyy * ezz + ezz * exx) + 2 * c44 * exy ^ 2) ezsol = 1 := by
  subst eezsol
  have hder : HasDerivAt (fun ezz ↦ c11 * (exx ^ 2 + eyy ^ 2 + ezz ^ 2) / 2 + c12 * (exx * eyy + eyy * ezz + ezz * exx) + 2 * c44 * exy ^ 2) _ ((-c12) * (exx + eyy) / c11) :=
    ((((((hasDerivAt_id' _).fun_pow 2).const_add (exx ^ 2 + eyy ^ 2)).const_mul c11).div_const 2).fun_add (((((hasDerivAt_id' _).const_mul eyy).const_add (exx * eyy)).fun_add ((hasDerivAt_id' _).mul_const exx)).const_mul c12)).add_const (2 * c44 * exy ^ 2)
  rw [hder.deriv]
  grind

/-- At ezz = ezsol, the cubic elastic energy density equals Ac(exx² + eyy²)/2 + Bc·exx·eyy + 2c44·exy². -/
theorem energy_density_in_terms_of_in_plane_strains (exx eyy exy c11 c12 c44 Ac Bc ezsol w2 : ℝ) (hc11 : 0 < c11) (hc12 : 0 < c12)
    (hc44 : 0 < c44) (eAc : Ac = c11 - c12 ^ 2 / c11) (eBc : Bc = c12 - c12 ^ 2 / c11)
    (eezsol : ezsol = (-c12) * (exx + eyy) / c11)
    (ew2 : w2 = c11 * (exx ^ 2 + eyy ^ 2 + ezsol ^ 2) / 2 + c12 * (exx * eyy + eyy * ezsol + ezsol * exx) + 2 * c44 * exy ^ 2) :
    w2 = Ac * (exx ^ 2 + eyy ^ 2) / 2 + Bc * exx * eyy + 2 * c44 * exy ^ 2 := by
  subst ew2 eezsol eBc eAc
  field_simp
  ring

/-- The coefficients Ac and Bc add up to the biaxial modulus Mc = c11 + c12 − 2c12²/c11. -/
theorem in_plane_coefficients_sum_to_biaxial_modulus (c11 c12 Ac Bc Mc : ℝ) (hc11 : 0 < c11) (hc12 : 0 < c12) (eAc : Ac = c11 - c12 ^ 2 / c11)
    (eBc : Bc = c12 - c12 ^ 2 / c11) (eMc : Mc = c11 + c12 - 2 * c12 ^ 2 / c11) :
    Ac + Bc = Mc := by
  subst eMc eBc eAc
  ring

/-- At the mean strains exx = −e0 − fi·nx², eyy = −e0 − fi·ny², exy = −fi·nx·ny, with ezz at its free-surface value, the energy density is the sum of three terms. These are Mc·e0², the coupling Mc·e0·fi·(nx² + ny²), and a term in fi² that does not contain the swelling. -/
theorem energy_density_in_powers_of_platelet_fraction (nx ny c11 c12 c44 e0 fi Ac Bc Mc wphi : ℝ) (hc11 : 0 < c11) (hc12 : 0 < c12)
    (hc44 : 0 < c44) (he0 : 0 < e0) (hfi : 0 < fi) (eAc : Ac = c11 - c12 ^ 2 / c11)
    (eBc : Bc = c12 - c12 ^ 2 / c11) (eMc : Mc = c11 + c12 - 2 * c12 ^ 2 / c11)
    (ewphi : wphi = c11 * (((-e0) - fi * nx ^ 2) ^ 2 + ((-e0) - fi * ny ^ 2) ^ 2 + ((-c12) * ((-e0) - fi * nx ^ 2 + ((-e0) - fi * ny ^ 2)) / c11) ^ 2) / 2 + c12 * (((-e0) - fi * nx ^ 2) * ((-e0) - fi * ny ^ 2) + ((-e0) - fi * ny ^ 2) * ((-c12) * ((-e0) - fi * nx ^ 2 + ((-e0) - fi * ny ^ 2)) / c11) + (-c12) * ((-e0) - fi * nx ^ 2 + ((-e0) - fi * ny ^ 2)) / c11 * ((-e0) - fi * nx ^ 2)) + 2 * c44 * ((-fi) * nx * ny) ^ 2) :
    wphi = Mc * e0 ^ 2 + Mc * e0 * fi * (nx ^ 2 + ny ^ 2) + fi ^ 2 * (Ac * (nx ^ 4 + ny ^ 4) / 2 + (Bc + 2 * c44) * nx ^ 2 * ny ^ 2) := by
  subst ewphi eMc eBc eAc
  field_simp
  ring

/-- The free energy Nn·Gi + th·Nn·(ln(Nn/Ns) − 1) of dilute nuclei has the derivative Gi + th·ln(Nn/Ns) with respect to their number Nn. -/
theorem free_energy_derivative_in_number_of_nuclei (Nn Ns Gi th : ℝ) (hNn : 0 < Nn) (hNs : 0 < Ns) (hGi : 0 < Gi) (hth : 0 < th) :
    deriv (fun Nn ↦ Nn * Gi + th * Nn * (log (Nn / Ns) - 1)) Nn = Gi + th * log (Nn / Ns) := by
  have hder : HasDerivAt (fun Nn ↦ Nn * Gi + th * Nn * (log (Nn / Ns) - 1)) _ Nn :=
    ((hasDerivAt_id' _).mul_const Gi).fun_add (((hasDerivAt_id' _).const_mul th).fun_mul ((((hasDerivAt_id' _).div_const Ns).log (by positivity)).sub_const 1))
  rw [hder.deriv]
  field_simp
  ring

/-- At the radius rstar = pp·aa/(pp − qq), the cost of the disc is Gstar = pp²·v/(pp − qq), where v = π·aa²·bb. -/
theorem nucleation_barrier_closed_form (bb aa qq pp rstar Gstar : ℝ) (hbb : 0 < bb) (haa : 0 < aa) (hqq : 0 < qq) (hpp : 0 < pp)
    (hne : pp - qq ≠ 0) (erstar : rstar = pp * aa / (pp - qq))
    (eGstar : Gstar = 2 * π * rstar * pp * bb * aa - π * rstar ^ 2 * bb * (pp - qq)) :
    Gstar = pp ^ 2 * π * aa ^ 2 * bb / (pp - qq) := by
  subst eGstar erstar
  field_simp
  ring

/-- Gstar at normal compression qq minus its value at zero stress equals qq·v/(1 − qq/pp), where v = π·aa²·bb. -/
theorem barrier_shift_under_normal_compression (bb aa qq pp rstar Gstar : ℝ) (hbb : 0 < bb) (haa : 0 < aa) (hqq : 0 < qq) (hpp : 0 < pp)
    (hne : pp - qq ≠ 0) (hne1 : pp - 0 ≠ 0) (hne2 : 1 - qq / pp ≠ 0)
    (erstar : rstar = pp * aa / (pp - qq))
    (eGstar : Gstar = 2 * π * rstar * pp * bb * aa - π * rstar ^ 2 * bb * (pp - qq)) :
    Gstar - (2 * π * (pp * aa / (pp - 0)) * pp * bb * aa - π * (pp * aa / (pp - 0)) ^ 2 * bb * (pp - 0)) = qq * π * aa ^ 2 * bb / (1 - qq / pp) := by
  subst eGstar erstar
  field_simp
  ring

/-- The derivative of Gstar with respect to the normal compression qq, with the radius following rstar = pp·aa/(pp − qq), equals the opening volume π·rstar²·bb at that radius. -/
theorem barrier_derivative_equals_critical_volume (bb aa qq pp rstar : ℝ) (hbb : 0 < bb) (haa : 0 < aa) (hqq : 0 < qq) (hpp : 0 < pp)
    (hne : pp - qq ≠ 0) (erstar : rstar = pp * aa / (pp - qq)) :
    deriv (fun qq ↦ 2 * π * (pp * aa / (pp - qq)) * pp * bb * aa - π * (pp * aa / (pp - qq)) ^ 2 * bb * (pp - qq)) qq = π * rstar ^ 2 * bb := by
  subst erstar
  have hder : HasDerivAt (fun qq ↦ 2 * π * (pp * aa / (pp - qq)) * pp * bb * aa - π * (pp * aa / (pp - qq)) ^ 2 * bb * (pp - qq)) _ qq :=
    ((((((hasDerivAt_const _ (pp * aa)).fun_div ((hasDerivAt_id' _).const_sub pp) hne).const_mul (2 * π)).mul_const pp).mul_const bb).mul_const aa).fun_sub ((((((hasDerivAt_const _ (pp * aa)).fun_div ((hasDerivAt_id' _).const_sub pp) hne).fun_pow 2).const_mul π).mul_const bb).fun_mul ((hasDerivAt_id' _).const_sub pp))
  rw [hder.deriv]
  grind

/-- At qq = 0, the derivative of the barrier with respect to the normal compression equals π·aa²·bb, the opening volume of the critical nucleus at zero stress. -/
theorem barrier_derivative_at_zero_stress (bb aa pp : ℝ) (hbb : 0 < bb) (haa : 0 < aa) (hpp : 0 < pp) (hne : pp - 0 ≠ 0) :
    deriv (fun qq ↦ 2 * π * (pp * aa / (pp - qq)) * pp * bb * aa - π * (pp * aa / (pp - qq)) ^ 2 * bb * (pp - qq)) 0 = π * aa ^ 2 * bb := by
  have hder : HasDerivAt (fun qq ↦ 2 * π * (pp * aa / (pp - qq)) * pp * bb * aa - π * (pp * aa / (pp - qq)) ^ 2 * bb * (pp - qq)) _ 0 :=
    ((((((hasDerivAt_const _ (pp * aa)).fun_div ((hasDerivAt_id' _).const_sub pp) (by positivity)).const_mul (2 * π)).mul_const pp).mul_const bb).mul_const aa).fun_sub ((((((hasDerivAt_const _ (pp * aa)).fun_div ((hasDerivAt_id' _).const_sub pp) (by positivity)).fun_pow 2).const_mul π).mul_const bb).fun_mul ((hasDerivAt_id' _).const_sub pp))
  rw [hder.deriv]
  grind

end PlateletOrientationInStressedSiliconElastic
